import Mathlib

/-!
# The bias-dependent prefactor of a tunnelling Schottky contact

Electrons tunnel through the parabolic depletion barrier of a uniformly doped n-type Schottky contact, with WKB transmission and Boltzmann statistics. For a band bending large compared with kT, the current contains the factor √b·exp(−b/n), where n is the ideality factor.

In the first theorem, x is E₀₀/kT, with E₀₀ = (qħ/2)√(N/mε) for doping N, tunnelling mass m and permittivity ε. An electron with normal energy 1/cosh²x times the band bending has the WKB exponent −(b/x)(tanh x − x/cosh²x) and the Boltzmann exponent −b/cosh²x. In the second theorem, x is n.

In the second theorem, b is the band bending divided by kT; in the third, it is the value of this quantity at zero bias. There, v is qV/kT, and the reverse and forward currents are compared at voltages −V and V.
-/

open Real

namespace TheBiasDependentPrefactorOfA

/-- At a normal energy of 1/cosh²x times the band bending, the WKB and Boltzmann exponents add up to −b·tanh x/x; the identity is stated here after division by −b. -/
theorem wkb_and_boltzmann_terms_sum_to_tanh_div (x : ℝ) (hx : 0 < x) :
    (tanh x - x / (cosh x) ^ 2) / x + 1 / (cosh x) ^ 2 = tanh x / x := by
  field_simp
  ring

/-- At a fixed ideality factor x, the logarithm of the current factor √b·exp(−b/x) has the derivative 1/(2b) − 1/x with respect to the reduced band bending b. -/
theorem deriv_log_tunnelling_factor_wrt_band_bending (x b : ℝ) (hx : 0 < x) (hb : 0 < b) :
    deriv (fun b ↦ log (√b * exp ((-b) / x))) b = 1 / (2 * b) - 1 / x := by
  have hder : HasDerivAt (fun b ↦ log (√b * exp ((-b) / x))) _ b :=
    (((hasDerivAt_id' _).sqrt (by positivity)).fun_mul ((hasDerivAt_id' _).fun_neg.div_const x).exp).log (by positivity)
  rw [hder.deriv]
  field_simp
  rw [Real.sq_sqrt (by positivity)]
  ring

/-- The logarithm of the reverse-to-forward ratio of the square-root prefactors has the slope 1/b with respect to the reduced voltage v at zero bias. -/
theorem deriv_log_prefactor_ratio_at_zero_bias (b : ℝ) (hb : 0 < b) (hne : b - 0 ≠ 0) :
    deriv (fun v ↦ log ((b + v) / (b - v)) / 2) 0 = 1 / b := by
  have hder : HasDerivAt (fun v ↦ log ((b + v) / (b - v)) / 2) _ 0 :=
    ((((hasDerivAt_id' _).const_add b).fun_div ((hasDerivAt_id' _).const_sub b) (by positivity)).log (by positivity)).div_const 2
  rw [hder.deriv]
  field_simp
  ring

end TheBiasDependentPrefactorOfA
